import Mathlib

/-!
# Liquidus of a regular melt in equilibrium with nearly pure solid silicon

A binary melt of silicon and an element M touches solid silicon at fixed pressure. The melt is regular: ideal mixing entropy and molar excess Gibbs energy Ws·xs·(1−xs), with Ws constant. It holds n1 moles of silicon and n2 of M; xs is its silicon mole fraction. ga and gb are the molar Gibbs energies of pure liquid silicon and M, Rs is the gas constant, Ts the absolute temperature, Tms silicon's melting point and Ls its molar enthalpy of fusion there. Unless stated otherwise, the crystal is pure, and liquid and solid silicon have equal heat capacities. Silicon's chemical potential in the melt minus that in the crystal is then Δμ = Ls·(1−Ts/Tms) + Rs·Ts·ln(xs) + Ws·(1−xs)², which vanishes at the liquidus temperature T_L. ys is the mole fraction of M in an impure crystal obeying Henry's law.
-/

open Real

namespace LiquidusOfARegularMeltIn

/-- The derivative of the regular melt's total Gibbs energy with respect to n1 at fixed n2 and temperature, the chemical potential of silicon, is ga + Rs·Ts·ln(x) + Ws·(1−x)², where x = n1/(n1+n2). -/
theorem silicon_chemical_potential_in_regular_melt (n1 n2 Rs Ts Ws ga gb : ℝ) (hn1 : 0 < n1) (hn2 : 0 < n2) (hRs : 0 < Rs) (hTs : 0 < Ts) :
    deriv (fun n1 ↦ n1 * ga + n2 * gb + Rs * Ts * (n1 * log (n1 / (n1 + n2)) + n2 * log (n2 / (n1 + n2))) + Ws * n1 * n2 / (n1 + n2)) n1 = ga + Rs * Ts * log (n1 / (n1 + n2)) + Ws * (1 - n1 / (n1 + n2)) ^ 2 := by
  have hder : HasDerivAt (fun n1 ↦ n1 * ga + n2 * gb + Rs * Ts * (n1 * log (n1 / (n1 + n2)) + n2 * log (n2 / (n1 + n2))) + Ws * n1 * n2 / (n1 + n2)) _ n1 :=
    ((((hasDerivAt_id' _).mul_const ga).add_const (n2 * gb)).fun_add ((((hasDerivAt_id' _).fun_mul (((hasDerivAt_id' _).fun_div ((hasDerivAt_id' _).add_const n2) (by positivity)).log (by positivity))).fun_add ((((hasDerivAt_const _ n2).fun_div ((hasDerivAt_id' _).add_const n2) (by positivity)).log (by positivity)).const_mul n2)).const_mul (Rs * Ts))).fun_add ((((hasDerivAt_id' _).const_mul Ws).mul_const n2).fun_div ((hasDerivAt_id' _).add_const n2) (by positivity))
  rw [hder.deriv]
  field_simp
  ring

/-- The molar entropy of dissolving solid silicon in the melt, Δs_d = −∂Δμ/∂Ts at fixed composition, equals Ls/Tms − Rs·ln(xs). -/
theorem entropy_of_dissolution (xs Rs Ts Tms Ls Ws : ℝ) (hxs : 0 < xs) (hRs : 0 < Rs) (hTs : 0 < Ts) (hTms : 0 < Tms)
    (hLs : 0 < Ls) :
    -deriv (fun Ts ↦ Ls * (1 - Ts / Tms) + Rs * Ts * log xs + Ws * (1 - xs) ^ 2) Ts = Ls / Tms - Rs * log xs := by
  have hder : HasDerivAt (fun Ts ↦ Ls * (1 - Ts / Tms) + Rs * Ts * log xs + Ws * (1 - xs) ^ 2) _ Ts :=
    (((((hasDerivAt_id' _).div_const Tms).const_sub 1).const_mul Ls).fun_add (((hasDerivAt_id' _).const_mul Rs).mul_const (log xs))).add_const (Ws * (1 - xs) ^ 2)
  rw [hder.deriv]
  ring

/-- If Δs_d = Ls/Tms − Rs·ln(xs) is nonzero, then Δμ = Δs_d·(T_L − Ts), with the liquidus temperature T_L = (Ls + Ws·(1−xs)²)/Δs_d. -/
theorem chemical_potential_difference_eq_entropy_mul_undercooling (xs Rs Ts Tms Ls Ws : ℝ) (hxs : 0 < xs) (hRs : 0 < Rs) (hTs : 0 < Ts) (hTms : 0 < Tms)
    (hLs : 0 < Ls) (hne : Ls / Tms - Rs * log xs ≠ 0) :
    Ls * (1 - Ts / Tms) + Rs * Ts * log xs + Ws * (1 - xs) ^ 2 = (Ls / Tms - Rs * log xs) * ((Ls + Ws * (1 - xs) ^ 2) / (Ls / Tms - Rs * log xs) - Ts) := by
  grind

/-- Where Δs_d = Ls/Tms − Rs·ln(xs) is nonzero, the liquidus T_L = (Ls + Ws·(1−xs)²)/Δs_d has the slope dT_L/dxs = (Rs·T_L/xs − 2·Ws·(1−xs))/Δs_d. -/
theorem liquidus_slope (xs Rs Tms Ls Ws : ℝ) (hxs : 0 < xs) (hRs : 0 < Rs) (hTms : 0 < Tms) (hLs : 0 < Ls)
    (hne : Ls / Tms - Rs * log xs ≠ 0) :
    deriv (fun xs ↦ (Ls + Ws * (1 - xs) ^ 2) / (Ls / Tms - Rs * log xs)) xs = (Rs * (Ls + Ws * (1 - xs) ^ 2) / (Ls / Tms - Rs * log xs) / xs - 2 * Ws * (1 - xs)) / (Ls / Tms - Rs * log xs) := by
  have hder : HasDerivAt (fun xs ↦ (Ls + Ws * (1 - xs) ^ 2) / (Ls / Tms - Rs * log xs)) _ xs :=
    (((((hasDerivAt_id' _).const_sub 1).fun_pow 2).const_mul Ws).const_add Ls).fun_div ((((hasDerivAt_id' _).log (by positivity)).const_mul Rs).const_sub (Ls / Tms)) hne
  rw [hder.deriv]
  grind

/-- With M in the crystal, the equilibrium temperature is taken as (Ls + Ws·(1−xs)²)/(Δs_d + Rs·ln(1−ys)), where Δs_d = Ls/Tms − Rs·ln(xs) is nonzero. Its derivative with respect to ys at ys = 0 is Rs·(Ls + Ws·(1−xs)²)/Δs_d², that is, Rs·T_L/Δs_d. -/
theorem first_order_liquidus_shift_from_solute_in_crystal (xs Rs Tms Ls Ws : ℝ) (hxs : 0 < xs) (hRs : 0 < Rs) (hTms : 0 < Tms) (hLs : 0 < Ls)
    (hne : Ls / Tms - Rs * log xs + Rs * log (1 - 0) ≠ 0)
    (hne1 : (Ls / Tms - Rs * log xs) ^ 2 ≠ 0) :
    deriv (fun ys ↦ (Ls + Ws * (1 - xs) ^ 2) / (Ls / Tms - Rs * log xs + Rs * log (1 - ys))) 0 = Rs * (Ls + Ws * (1 - xs) ^ 2) / (Ls / Tms - Rs * log xs) ^ 2 := by
  have hder : HasDerivAt (fun ys ↦ (Ls + Ws * (1 - xs) ^ 2) / (Ls / Tms - Rs * log xs + Rs * log (1 - ys))) _ 0 :=
    (hasDerivAt_const _ (Ls + Ws * (1 - xs) ^ 2)).fun_div (((((hasDerivAt_id' _).const_sub 1).log (by positivity)).const_mul Rs).const_add (Ls / Tms - Rs * log xs)) (by positivity)
  rw [hder.deriv]
  simp
  ring

/-- The factor φ = Ts − Tms − Ts·ln(Ts/Tms), which multiplies a constant liquid-minus-solid heat-capacity difference in the Gibbs energy of fusion, has the derivative dφ/dTs = −ln(Ts/Tms). -/
theorem temperature_derivative_of_heat_capacity_factor (Ts Tms : ℝ) (hTs : 0 < Ts) (hTms : 0 < Tms) :
    deriv (fun Ts ↦ Ts - Tms - Ts * log (Ts / Tms)) Ts = -log (Ts / Tms) := by
  have hder : HasDerivAt (fun Ts ↦ Ts - Tms - Ts * log (Ts / Tms)) _ Ts :=
    ((hasDerivAt_id' _).sub_const Tms).fun_sub ((hasDerivAt_id' _).fun_mul (((hasDerivAt_id' _).div_const Tms).log (by positivity)))
  rw [hder.deriv]
  field_simp
  ring

end LiquidusOfARegularMeltIn
